import Mathlib

/-!
# Residual fraction in quick-dump rinsing with equal fills

Wafers from an HF bath are rinsed with a total volume B of clean, fluorine-free water, divided into n equal fills, each followed by a dump. The load, carrier and tank retain the same liquid volume V before the first fill and after every dump. Each fill mixes completely with the retained liquid, and volumes add. Surfaces neither release nor take up fluorine, and none escapes to the gas. The residual fraction, the final concentration of dissolved fluorine divided by the initial one, is then (1 + B/(n·V))⁻ⁿ, and its natural logarithm is −n·log(1 + B/(n·V)). The symbol u stands for V/B, the retained volume divided by the total volume of clean water.
-/

open Real

namespace ResidualFractionInQuickDumpRinsing

/-- At fixed total water and number of fills, the derivative of the logarithm of the residual fraction with respect to the retained volume, multiplied by that volume, is n·B/(n·V + B). -/
theorem log_slope_of_residual_fraction_in_retained_volume (B V n : ℝ) (hB : 0 < B) (hV : 0 < V) (hn : 0 < n) :
    V * deriv (fun V ↦ (-n) * log (1 + B / (n * V))) V = n * B / (n * V + B) := by
  have hder : HasDerivAt (fun V ↦ (-n) * log (1 + B / (n * V))) _ V :=
    ((((hasDerivAt_const _ B).fun_div ((hasDerivAt_id' _).const_mul n) (by positivity)).const_add 1).log (by positivity)).const_mul (-n)
  rw [hder.deriv]
  field_simp
  ring

/-- At fixed retained volume and number of fills, the derivative of the logarithm of the residual fraction with respect to the total water, multiplied by that water volume, is −n·B/(n·V + B). -/
theorem log_slope_of_residual_fraction_in_total_water (B V n : ℝ) (hB : 0 < B) (hV : 0 < V) (hn : 0 < n) :
    B * deriv (fun B ↦ (-n) * log (1 + B / (n * V))) B = (-n) * B / (n * V + B) := by
  have hder : HasDerivAt (fun B ↦ (-n) * log (1 + B / (n * V))) _ B :=
    ((((hasDerivAt_id' _).div_const (n * V)).const_add 1).log (by positivity)).const_mul (-n)
  rw [hder.deriv]
  field_simp

/-- The residual fraction after four equal fills, divided by that after three equal fills with the same total water and retained volume, equals (256·u/27)·(1 + 3u)³/(1 + 4u)⁴. -/
theorem residual_fraction_ratio_four_to_three_fills (u : ℝ) (hu : 0 < u) :
    (1 + 1 / (3 * u)) ^ 3 / (1 + 1 / (4 * u)) ^ 4 = 256 * u / 27 * (1 + 3 * u) ^ 3 / (1 + 4 * u) ^ 4 := by
  field_simp
  ring

end ResidualFractionInQuickDumpRinsing
